import Mathlib

/-!
# Dislocation density and strain in a film with reacting inclined dislocations

Edge dislocations in a growing film all lean by the same angle α from the vertical, with their Burgers vectors (length b) shared equally among six in-plane directions 60° apart. Their positions are taken as uncorrelated. Two lines react once they come within a distance r: opposite Burgers vectors annihilate, and those at 120° merge into one line that also leans by α. The density D then follows the loss law dD/dz = −kap · D².

Here z is the height above the start of the layer, n0 is the dislocation density per area at z = 0, and kap = (2/3 + 1/√3) · r · tan α is a length. The density at height z is n0 / (1 + kap · n0 · z). The in-plane strain grows with z at the rate ½ · b · tan α times the density, and log(1 + kap · n0 · z) / kap is the strain gained since z = 0, divided by ½ · b · tan α.
-/

open Real

namespace DislocationDensityAndStrainInA

/-- The dislocation density n0 / (1 + kap · n0 · z) changes with height z at a rate of −kap times its own square. -/
theorem dislocation_density_satisfies_loss_law (z kap n0 : ℝ) (hz : 0 < z) (hkap : 0 < kap) (hn0 : 0 < n0) :
    deriv (fun z ↦ n0 / (1 + kap * n0 * z)) z = (-kap) * (n0 / (1 + kap * n0 * z)) ^ 2 := by
  have hder : HasDerivAt (fun z ↦ n0 / (1 + kap * n0 * z)) _ z :=
    (hasDerivAt_const _ n0).fun_div (((hasDerivAt_id' _).const_mul (kap * n0)).const_add 1) (by positivity)
  rw [hder.deriv]
  field_simp
  ring

/-- The derivative of the logarithmic strain term log(1 + kap · n0 · z) / kap with respect to height z is the dislocation density at that height. -/
theorem deriv_log_strain_term_eq_dislocation_density (z kap n0 : ℝ) (hz : 0 < z) (hkap : 0 < kap) (hn0 : 0 < n0) :
    deriv (fun z ↦ log (1 + kap * n0 * z) / kap) z = n0 / (1 + kap * n0 * z) := by
  have hder : HasDerivAt (fun z ↦ log (1 + kap * n0 * z) / kap) _ z :=
    ((((hasDerivAt_id' _).const_mul (kap * n0)).const_add 1).log (by positivity)).div_const kap
  rw [hder.deriv]
  field_simp

end DislocationDensityAndStrainInA
